import Mathlib

/-!
# Slip threshold on one plane of an aluminium line: response to changes in its thickness and width terms

A dislocation loop sweeps one slip plane, inclined at φ to the floor, within one grain of an aluminium line of width d and thickness h. It leaves energy Wi per length on the floor and Wg on each sidewall; the top is free. Neglecting friction and segment interactions, balancing this energy against the work of uniform shear stress gives the threshold τi+τg, with thickness term τi = Wi·sinφ/(bh), width term τg = 2Wg/(bd) and Burgers vector length b.

In the first theorem, A is τi, B is τg, and p, q multiply them respectively. In the reshaping theorems, h→kh and d→d/k at constant Wi, Wg and φ; A is the initial share τi/(τi+τg), and B or 1−A is the initial share τg/(τi+τg). In the last theorem, Wg is proportional to log(ds/rs), with ds the width d and rs the dislocation core radius.
-/

open Real

namespace SlipThresholdOnOnePlaneOf

/-- If the thickness term A is multiplied by p and the width term B by q, the relative change of the threshold is the sum of p − 1 and q − 1, weighted by the shares A/(A + B) and B/(A + B) respectively. -/
theorem relative_threshold_change_eq_share_weighted_sum (p q A B : ℝ) (hp : 0 < p) (hq : 0 < q) (hA : 0 < A) (hB : 0 < B) :
    (p * A + q * B) / (A + B) - 1 = A / (A + B) * (p - 1) + B / (A + B) * (q - 1) := by
  field_simp
  ring

/-- For reshaping by the factor k at constant cross-sectional area, with thickness share A and width share 1 − A, the relative threshold change A/k + (1 − A)k − 1 factors as (k − 1)((1 − A)k − A)/k. -/
theorem reshaping_threshold_change_factorization (k A : ℝ) (hk : 0 < k) (hA : 0 < A) :
    A / k + (1 - A) * k - 1 = (k - 1) * ((1 - A) * k - A) / k := by
  field_simp
  ring

/-- For reshaping at constant cross-sectional area, with thickness share A and width share B, the relative threshold change A/k + Bk − 1 has derivative B − A/k² with respect to k. -/
theorem reshaping_threshold_change_derivative (k A B : ℝ) (hk : 0 < k) (hA : 0 < A) (hB : 0 < B) :
    deriv (fun k ↦ A / k + B * k - 1) k = B - A / k ^ 2 := by
  have hder : HasDerivAt (fun k ↦ A / k + B * k - 1) _ k :=
    (((hasDerivAt_const _ A).fun_div (hasDerivAt_id' _) (by positivity)).fun_add ((hasDerivAt_id' _).const_mul B)).sub_const 1
  rw [hder.deriv]
  ring

/-- With a logarithmic sidewall line energy, the width dependence log(ds/rs)/ds of the width term has derivative (1 − log(ds/rs))/ds² with respect to the width ds, at fixed core radius rs. -/
theorem logarithmic_width_term_derivative (ds rs : ℝ) (hds : 0 < ds) (hrs : 0 < rs) :
    deriv (fun ds ↦ log (ds / rs) / ds) ds = (1 - log (ds / rs)) / ds ^ 2 := by
  have hder : HasDerivAt (fun ds ↦ log (ds / rs) / ds) _ ds :=
    (((hasDerivAt_id' _).div_const rs).log (by positivity)).fun_div (hasDerivAt_id' _) (by positivity)
  rw [hder.deriv]
  field_simp

end SlipThresholdOnOnePlaneOf
